import Mathlib

/-!
# Inner-spacer plate capacitance per effective width of a nanosheet stack

A nanosheet transistor has n identical sheets of width w and thickness s, with one slab of gate metal beneath each. On each side (source or drain), a slab's end face, of width w and metal height T, faces the epitaxy across a homogeneous, charge-free spacer of length L and absolute permittivity ep. Metal and epitaxy are equipotentials, and the flux is confined to the prisms between them, so each slab has the plate capacitance ep·w·T/L per side. The effective width we is the total gated perimeter, 2·n·(w + s). The plate capacitance per side and effective width is then c = ep·T·w/(2·L·(w + s)), with wide-sheet value c∞ = ep·T/(2·L). The theorems are algebra and calculus identities for these expressions. The symbol lam is a scale factor, log is the natural logarithm, and all variables, including n, are positive reals.
-/

open Real

namespace InnerSpacerPlateCapacitancePerEffective

/-- If only n − 1 slabs face the epitaxy while all n sheets count toward the effective width, the plate capacitance per side and effective width is (1 − 1/n)·c. -/
theorem capacitance_per_width_with_one_slab_fewer (L w T ep s n : ℝ) (hL : 0 < L) (hw : 0 < w) (hT : 0 < T) (hep : 0 < ep) (hs : 0 < s)
    (hn : 0 < n) :
    (n - 1) * (ep * w * T / L) / (2 * n * (w + s)) = (1 - 1 / n) * ep * T * w / (2 * L * (w + s)) := by
  field_simp

/-- The factor 1 − 1/n, which applies when one slab does not face the epitaxy, increases by 1/(n·(n + 1)) when n goes to n + 1. -/
theorem slab_fraction_increment_per_added_sheet (n : ℝ) (hn : 0 < n) :
    1 - 1 / (n + 1) - (1 - 1 / n) = 1 / (n * (n + 1)) := by
  field_simp
  ring

/-- The derivative of c with respect to the sheet width w is c∞·s/(w + s)². -/
theorem capacitance_per_width_deriv_sheet_width (L w T ep s : ℝ) (hL : 0 < L) (hw : 0 < w) (hT : 0 < T) (hep : 0 < ep) (hs : 0 < s) :
    deriv (fun w ↦ ep * T * w / (2 * L * (w + s))) w = ep * T / (2 * L) * s / (w + s) ^ 2 := by
  have hder : HasDerivAt (fun w ↦ ep * T * w / (2 * L * (w + s))) _ w :=
    ((hasDerivAt_id' _).const_mul (ep * T)).fun_div (((hasDerivAt_id' _).add_const s).const_mul (2 * L)) (by positivity)
  rw [hder.deriv]
  field_simp
  ring

/-- The wide-sheet value c∞ exceeds c by the fraction s/w of c, the ratio of sheet thickness to sheet width. -/
theorem relative_gap_to_wide_sheet_value (L w T ep s : ℝ) (hL : 0 < L) (hw : 0 < w) (hT : 0 < T) (hep : 0 < ep) (hs : 0 < s) :
    ep * T / (2 * L) / (ep * T * w / (2 * L * (w + s))) - 1 = s / w := by
  field_simp
  ring

/-- The logarithmic sensitivity of c to the metal height, T·∂(log c)/∂T, is 1. -/
theorem log_sensitivity_to_metal_height (L w T ep s : ℝ) (hL : 0 < L) (hw : 0 < w) (hT : 0 < T) (hep : 0 < ep) (hs : 0 < s) :
    T * deriv (fun T ↦ log (ep * T * w / (2 * L * (w + s)))) T = 1 := by
  have hder : HasDerivAt (fun T ↦ log (ep * T * w / (2 * L * (w + s)))) _ T :=
    ((((hasDerivAt_id' _).const_mul ep).mul_const w).div_const (2 * L * (w + s))).log (by positivity)
  rw [hder.deriv]
  field_simp

/-- The logarithmic sensitivity of c to the spacer length, L·∂(log c)/∂L, is −1. -/
theorem log_sensitivity_to_spacer_length (L w T ep s : ℝ) (hL : 0 < L) (hw : 0 < w) (hT : 0 < T) (hep : 0 < ep) (hs : 0 < s) :
    L * deriv (fun L ↦ log (ep * T * w / (2 * L * (w + s)))) L = -1 := by
  have hder : HasDerivAt (fun L ↦ log (ep * T * w / (2 * L * (w + s)))) _ L :=
    ((hasDerivAt_const _ (ep * T * w)).fun_div (((hasDerivAt_id' _).const_mul 2).mul_const (w + s)) (by positivity)).log (by positivity)
  rw [hder.deriv]
  field_simp
  ring

/-- The logarithmic sensitivity of c to the sheet width, w·∂(log c)/∂w, is s/(w + s). -/
theorem log_sensitivity_to_sheet_width (L w T ep s : ℝ) (hL : 0 < L) (hw : 0 < w) (hT : 0 < T) (hep : 0 < ep) (hs : 0 < s) :
    w * deriv (fun w ↦ log (ep * T * w / (2 * L * (w + s)))) w = s / (w + s) := by
  have hder : HasDerivAt (fun w ↦ log (ep * T * w / (2 * L * (w + s)))) _ w :=
    (((hasDerivAt_id' _).const_mul (ep * T)).fun_div (((hasDerivAt_id' _).add_const s).const_mul (2 * L)) (by positivity)).log (by positivity)
  rw [hder.deriv]
  field_simp
  ring

/-- The logarithmic sensitivity of c to the sheet thickness, s·∂(log c)/∂s, is −s/(w + s). -/
theorem log_sensitivity_to_sheet_thickness (L w T ep s : ℝ) (hL : 0 < L) (hw : 0 < w) (hT : 0 < T) (hep : 0 < ep) (hs : 0 < s) :
    s * deriv (fun s ↦ log (ep * T * w / (2 * L * (w + s)))) s = (-s) / (w + s) := by
  have hder : HasDerivAt (fun s ↦ log (ep * T * w / (2 * L * (w + s)))) _ s :=
    ((hasDerivAt_const _ (ep * T * w)).fun_div (((hasDerivAt_id' _).const_add w).const_mul (2 * L)) (by positivity)).log (by positivity)
  rw [hder.deriv]
  field_simp
  ring

/-- Multiplying the sheet width, sheet thickness, metal height and spacer length by the same factor lam leaves c unchanged. -/
theorem capacitance_per_width_scale_invariant (L w T ep s lam : ℝ) (hL : 0 < L) (hw : 0 < w) (hT : 0 < T) (hep : 0 < ep) (hs : 0 < s)
    (hlam : 0 < lam) :
    ep * (lam * T) * (lam * w) / (2 * lam * L * (lam * w + lam * s)) = ep * T * w / (2 * L * (w + s)) := by
  field_simp

/-- For a prescribed effective width we, substituting the sheet width we/(2·n) − s into the stack's one-sided plate capacitance n·ep·w·T/L gives c∞·(we − 2·n·s). -/
theorem stack_capacitance_at_fixed_effective_width (L T ep s we n : ℝ) (hL : 0 < L) (hT : 0 < T) (hep : 0 < ep) (hs : 0 < s) (hwe : 0 < we)
    (hn : 0 < n) :
    n * ep * (we / (2 * n) - s) * T / L = ep * T / (2 * L) * (we - 2 * n * s) := by
  field_simp

end InnerSpacerPlateCapacitancePerEffective
